import Mathlib

/-!
# A constant potential offset in the ZORA–Dirac scaling relation

An electron is bound to a fixed point nucleus of charge Z by V = −Z/r+Dl (atomic units, rest energy excluded). Here cl is the speed of light, Z<cl, Dl is a constant offset, and x = Dl/(2cl²). Ed = −cl²·y is the Dirac level without offset, y its binding energy divided by cl². Taken as given: the orbital in the zeroth-order regular approximation (ZORA) is the Dirac large component stretched by lam = λ₀/(1−x), where λ₀ = (2cl²+Ed)/(2cl²), and has energy Ed/lam+Dl. Ezero is this energy at zero offset.

For the 1s state, g = √(1−Z²/cl²), λ₀ = (1+g)/2, and Eg and E0g are the Dirac and ZORA energies at zero offset. The 1s contraction is C = 1−2Z⟨r⟩/3, where the ZORA mean radius ⟨r⟩ is lam times the Dirac value (2g+1)/(2Z).
-/

open Real

namespace AConstantPotentialOffsetInThe

/-- For a positive offset Dl and the scale factor lam = λ₀/(1−x), the ZORA energy Ed/lam + Dl equals Ezero + Dl − x·Ezero: the level moves by −x·Ezero in addition to the offset. -/
theorem zora_level_with_offset (cl x y Dl Ed Ezero lam : ℝ) (hcl : 0 < cl) (hx : 0 < x) (hy : 0 < y)
    (hne : 2 * cl ^ 2 + Ed ≠ 0) (hne1 : 1 - x ≠ 0) (hne2 : lam ≠ 0)
    (eDl : Dl = 2 * cl ^ 2 * x) (eEd : Ed = (-cl ^ 2) * y)
    (eEzero : Ezero = 2 * cl ^ 2 * Ed / (2 * cl ^ 2 + Ed))
    (elam : lam = (2 * cl ^ 2 + Ed) / (2 * cl ^ 2) / (1 - x)) :
    Ed / lam + Dl = Ezero + Dl - x * Ezero := by
  subst elam eEzero eEd eDl
  field_simp
  ring

/-- For positive x ≠ 1, the factor 1/(1−x) by which the offset multiplies the ZORA mean radius equals its first-order part 1 + x plus the remainder x²/(1−x). -/
theorem radius_factor_first_order_plus_remainder (x : ℝ) (hx : 0 < x) (hne : 1 - x ≠ 0) :
    1 / (1 - x) = 1 + x + x ^ 2 / (1 - x) := by
  field_simp
  ring

/-- With the Dirac 1s energy Eg = −cl²(1−g), the zero-offset ZORA energy 2cl²·Eg/(2cl²+Eg) equals E0g = −2cl²(1−g)/(1+g). -/
theorem zora_1s_energy_at_zero_offset (cl g E0g Eg : ℝ) (hcl : 0 < cl) (hg : 0 < g) (hne : 2 * cl ^ 2 + Eg ≠ 0)
    (eE0g : E0g = (-2) * cl ^ 2 * (1 - g) / (1 + g)) (eEg : Eg = (-cl ^ 2) * (1 - g)) :
    2 * cl ^ 2 * Eg / (2 * cl ^ 2 + Eg) = E0g := by
  subst eEg eE0g
  grind

/-- The derivative of the ZORA 1s contraction C = 1 − (1+g)(2g+1)/(6(1−x)) with respect to x, at x = 0, is −(1+g)(2g+1)/6. -/
theorem zora_1s_contraction_slope_at_zero_offset (g : ℝ) (hg : 0 < g) :
    deriv (fun x ↦ 1 - (1 + g) / (2 * (1 - x)) * (2 * g + 1) / 3) 0 = (-(1 + g)) * (2 * g + 1) / 6 := by
  have hder : HasDerivAt (fun x ↦ 1 - (1 + g) / (2 * (1 - x)) * (2 * g + 1) / 3) _ 0 :=
    ((((hasDerivAt_const _ (1 + g)).fun_div (((hasDerivAt_id' _).const_sub 1).const_mul 2) (by positivity)).mul_const (2 * g + 1)).div_const 3).const_sub 1
  rw [hder.deriv]
  ring

end AConstantPotentialOffsetInThe
